import Mathlib

/-!
# Thermal stress and entropy from the free energy of a crystal

A hexagonal crystal, with axis 3 along its sixfold axis, is strained slightly and reversibly without shear. Its Helmholtz free energy per unit reference volume, measured from its value in the unstrained, stress-free reference state, is expanded to second order in strain and temperature change. The normal strains are e1, e2, e3; th is the temperature minus the reference temperature tr. The isothermal stiffnesses are c11, c12, c13, c33. The coefficients b1 (axes 1 and 2) and b3 (axis 3) are minus the temperature derivatives of the normal stresses at fixed strain. s0 is the entropy per unit volume in the reference state, and cv the heat capacity per unit volume at fixed strain. For an isotropic solid, a1 is the linear thermal expansion coefficient, and lam and mus are the isothermal Lamé constants λ and μ. Stress is positive in tension.
-/

open Real

namespace ThermalStressAndEntropyFromThe

/-- The derivative of the hexagonal crystal's free energy with respect to the strain e1, at fixed temperature and fixed other strains, is the normal stress c11·e1 + c12·e2 + c13·e3 − b1·th along axis 1. -/
theorem normal_stress_from_free_energy (e1 e2 e3 th c11 c12 c13 c33 b1 b3 cv tr s0 : ℝ) (hc11 : 0 < c11) (hc12 : 0 < c12)
    (hc13 : 0 < c13) (hc33 : 0 < c33) (hb1 : 0 < b1) (hb3 : 0 < b3) (hcv : 0 < cv)
    (htr : 0 < tr) (hs0 : 0 < s0) :
    deriv (fun e1 ↦ c11 * (e1 ^ 2 + e2 ^ 2) / 2 + c12 * e1 * e2 + c13 * (e1 + e2) * e3 + c33 * e3 ^ 2 / 2 - b1 * (e1 + e2) * th - b3 * e3 * th - s0 * th - cv * th ^ 2 / (2 * tr)) e1 = c11 * e1 + c12 * e2 + c13 * e3 - b1 * th := by
  have hder : HasDerivAt (fun e1 ↦ c11 * (e1 ^ 2 + e2 ^ 2) / 2 + c12 * e1 * e2 + c13 * (e1 + e2) * e3 + c33 * e3 ^ 2 / 2 - b1 * (e1 + e2) * th - b3 * e3 * th - s0 * th - cv * th ^ 2 / (2 * tr)) _ e1 :=
    (((((((((((hasDerivAt_id' _).fun_pow 2).add_const (e2 ^ 2)).const_mul c11).div_const 2).fun_add (((hasDerivAt_id' _).const_mul c12).mul_const e2)).fun_add ((((hasDerivAt_id' _).add_const e2).const_mul c13).mul_const e3)).add_const (c33 * e3 ^ 2 / 2)).fun_sub ((((hasDerivAt_id' _).add_const e2).const_mul b1).mul_const th)).sub_const (b3 * e3 * th)).sub_const (s0 * th)).sub_const (cv * th ^ 2 / (2 * tr))
  rw [hder.deriv]
  ring

/-- Minus the derivative of the same free energy with respect to the temperature change th, at fixed strain, is the entropy per unit volume s0 + b1·(e1 + e2) + b3·e3 + cv·th/tr. -/
theorem entropy_from_free_energy (e1 e2 e3 th c11 c12 c13 c33 b1 b3 cv tr s0 : ℝ) (hc11 : 0 < c11) (hc12 : 0 < c12)
    (hc13 : 0 < c13) (hc33 : 0 < c33) (hb1 : 0 < b1) (hb3 : 0 < b3) (hcv : 0 < cv)
    (htr : 0 < tr) (hs0 : 0 < s0) :
    -deriv (fun th ↦ c11 * (e1 ^ 2 + e2 ^ 2) / 2 + c12 * e1 * e2 + c13 * (e1 + e2) * e3 + c33 * e3 ^ 2 / 2 - b1 * (e1 + e2) * th - b3 * e3 * th - s0 * th - cv * th ^ 2 / (2 * tr)) th = s0 + b1 * (e1 + e2) + b3 * e3 + cv * th / tr := by
  have hder : HasDerivAt (fun th ↦ c11 * (e1 ^ 2 + e2 ^ 2) / 2 + c12 * e1 * e2 + c13 * (e1 + e2) * e3 + c33 * e3 ^ 2 / 2 - b1 * (e1 + e2) * th - b3 * e3 * th - s0 * th - cv * th ^ 2 / (2 * tr)) _ th :=
    (((((hasDerivAt_id' _).const_mul (b1 * (e1 + e2))).const_sub (c11 * (e1 ^ 2 + e2 ^ 2) / 2 + c12 * e1 * e2 + c13 * (e1 + e2) * e3 + c33 * e3 ^ 2 / 2)).fun_sub ((hasDerivAt_id' _).const_mul (b3 * e3))).fun_sub ((hasDerivAt_id' _).const_mul s0)).fun_sub ((((hasDerivAt_id' _).fun_pow 2).const_mul cv).div_const (2 * tr))
  rw [hder.deriv]
  ring

/-- For an isotropic solid, the derivative of the elastic energy density with respect to one normal strain, taken where all three normal strains equal the free thermal strain a1·th, is (3·lam + 2·mus)·a1·th. -/
theorem isotropic_elastic_energy_deriv_at_thermal_strain (th a1 lam mus : ℝ) (ha1 : 0 < a1) (hlam : 0 < lam) (hmus : 0 < mus) :
    deriv (fun e1 ↦ lam * (e1 + a1 * th + a1 * th) ^ 2 / 2 + mus * (e1 ^ 2 + (a1 * th) ^ 2 + (a1 * th) ^ 2)) (a1 * th) = (3 * lam + 2 * mus) * a1 * th := by
  have hder : HasDerivAt (fun e1 ↦ lam * (e1 + a1 * th + a1 * th) ^ 2 / 2 + mus * (e1 ^ 2 + (a1 * th) ^ 2 + (a1 * th) ^ 2)) _ (a1 * th) :=
    ((((((hasDerivAt_id' _).add_const (a1 * th)).add_const (a1 * th)).fun_pow 2).const_mul lam).div_const 2).fun_add (((((hasDerivAt_id' _).fun_pow 2).add_const ((a1 * th) ^ 2)).add_const ((a1 * th) ^ 2)).const_mul mus)
  rw [hder.deriv]
  ring

end ThermalStressAndEntropyFromThe
